import Mathlib

/-!
# Potential energy of an electron in the field of a jellium sphere

In the jellium model of a metal cluster, Zs positive charges +e are smeared uniformly over a sphere of radius Rr, in a medium of permittivity ε. The Coulomb constant is ka = e²/(4πε) in SI units, and r is the distance from the centre. Gauss's law, taken as a premise, gives the potential energy v of an electron of charge −e in the field of this background, with its zero at infinity:

v(r) = −Zs·ka/(2·Rr) · (3 − r²/Rr²) for r ≤ Rr,
v(r) = −Zs·ka/r for r > Rr.

The theorems concern these two expressions, with Zs, ka, Rr and r all positive real numbers. The derivative is taken with respect to r.
-/

open Real

namespace PotentialEnergyOfAnElectronIn

/-- At the surface r = Rr, the inner parabolic expression for the potential energy equals the outer Coulomb value −Zs·ka/Rr. -/
theorem inner_and_outer_potential_agree_at_surface (Rr Zs ka : ℝ) (hRr : 0 < Rr) (hZs : 0 < Zs) (hka : 0 < ka) :
    (-Zs) * ka / (2 * Rr) * (3 - Rr ^ 2 / Rr ^ 2) = (-Zs) * ka / Rr := by
  field_simp
  ring

/-- For the outer potential energy −Zs·ka/r, the radial derivative multiplied by r² equals the constant Zs·ka at every r > 0. -/
theorem r_sq_mul_outer_potential_slope_is_constant (Zs ka r : ℝ) (hZs : 0 < Zs) (hka : 0 < ka) (hr : 0 < r) :
    r ^ 2 * deriv (fun r ↦ (-Zs) * ka / r) r = Zs * ka := by
  have hder : HasDerivAt (fun r ↦ (-Zs) * ka / r) _ r :=
    (hasDerivAt_const _ ((-Zs) * ka)).fun_div (hasDerivAt_id' _) (by positivity)
  rw [hder.deriv]
  field_simp
  ring

end PotentialEnergyOfAnElectronIn
